import Mathlib

/-!
# Early failure rate of magnetic bits with Gaussian energy barriers

An array of bits loses data by thermal reversal at constant temperature. A bit whose energy barrier divided by k_BT is x reverses at the rate f₀e^(−x), with one attempt frequency f₀ for all bits, and counts as failed at its first reversal. The barriers x are Gaussian with mean D and standard deviation sig. The average of e^(−λx) over them is M(λ) = exp(−λD + λ²sig²/2).

At time t, L = ln(f₀t). The relative shortfall of the mean failure rate below its initial value is at most (f₀t)^a · M(1+a)/M(1), where the exponent a, between 0 and 1, comes from the inequality 1 − e^(−y) ≤ y^a with y = f₀t·e^(−x).
-/

open Real

namespace EarlyFailureRateOfMagneticBits

/-- The exponent of the rate factor e^(−x) times the Gaussian barrier density equals that of a Gaussian of the same width centred at D − sig², plus the constant −D + sig²/2. -/
theorem rate_weighted_gaussian_exponent_complete_square (x D sig : ℝ) (hD : 0 < D) (hsig : 0 < sig) :
    (-x) - (x - D) ^ 2 / (2 * sig ^ 2) = (-(x - D + sig ^ 2) ^ 2) / (2 * sig ^ 2) - D + sig ^ 2 / 2 := by
  field_simp
  ring

/-- The exponent of the shortfall bound (f₀t)^a · M(1+a)/M(1) equals −a times the margin D − sig² − L, plus a²sig²/2. -/
theorem shortfall_bound_exponent_eq_margin_form (D sig a L : ℝ) (hD : 0 < D) (hsig : 0 < sig) (ha : 0 < a) (hL : 0 < L) :
    a * L - (1 + a) * D + (1 + a) ^ 2 * sig ^ 2 / 2 + D - sig ^ 2 / 2 = (-a) * (D - sig ^ 2 - L) + a ^ 2 * sig ^ 2 / 2 := by
  ring

end EarlyFailureRateOfMagneticBits
